import Mathlib

/-!
# Reaction order in ammonia for methane elimination from the trimethylgallium adduct

Trimethylgallium and ammonia form the adduct (CH₃)₃Ga:NH₃, which irreversibly eliminates methane. Adduct formation stays at equilibrium, and ammonia is in such excess that its partial pressure p is fixed. The equilibrium constant q is the adduct concentration divided by the product of the free trimethylgallium concentration and p. The adduct eliminates methane with rate constant k1 alone and k2·p with a second ammonia. The total concentration of unreacted gallium, free plus adduct, is ct.

The adduct concentration is then ct·q·p/(1 + q·p), and the rate is this times k1 + k2·p. The order in ammonia, n, is the derivative of ln(rate) with respect to ln p at fixed temperature and ct, with q, k1 and k2 independent of p. A mistaken rate law, ct·q·p·(k1 + k2·p), uses ct in place of the free trimethylgallium concentration.
-/

open Real

namespace ReactionOrderInAmmoniaForMethane

/-- The mistaken rate law, with total gallium in place of free trimethylgallium, gives an order in ammonia of 1 + k2·p/(k1 + k2·p). -/
theorem order_from_mistaken_rate_law (p q k1 k2 ct : ℝ) (hp : 0 < p) (hq : 0 < q) (hk1 : 0 < k1) (hk2 : 0 < k2) (hct : 0 < ct) :
    p * deriv (fun p ↦ log (ct * q * p * (k1 + k2 * p))) p = 1 + k2 * p / (k1 + k2 * p) := by
  have hder : HasDerivAt (fun p ↦ log (ct * q * p * (k1 + k2 * p))) _ p :=
    (((hasDerivAt_id' _).const_mul (ct * q)).fun_mul (((hasDerivAt_id' _).const_mul k2).const_add k1)).log (by positivity)
  rw [hder.deriv]
  field_simp

/-- The rate law with the equilibrium adduct concentration gives an order in ammonia of 1/(1 + q·p) + k2·p/(k1 + k2·p). -/
theorem order_in_ammonia (p q k1 k2 ct n : ℝ) (hp : 0 < p) (hq : 0 < q) (hk1 : 0 < k1) (hk2 : 0 < k2)
    (hct : 0 < ct) (en : n = 1 / (1 + q * p) + k2 * p / (k1 + k2 * p)) :
    p * deriv (fun p ↦ log (ct * q * p * (k1 + k2 * p) / (1 + q * p))) p = n := by
  subst en
  have hder : HasDerivAt (fun p ↦ log (ct * q * p * (k1 + k2 * p) / (1 + q * p))) _ p :=
    ((((hasDerivAt_id' _).const_mul (ct * q)).fun_mul (((hasDerivAt_id' _).const_mul k2).const_add k1)).fun_div (((hasDerivAt_id' _).const_mul q).const_add 1) (by positivity)).log (by positivity)
  rw [hder.deriv]
  field_simp
  ring

/-- The order in ammonia minus 1 equals (k2/k1 − q)·p divided by (1 + q·p)·(1 + k2·p/k1). -/
theorem order_in_ammonia_sub_one (p q k1 k2 n : ℝ) (hp : 0 < p) (hq : 0 < q) (hk1 : 0 < k1) (hk2 : 0 < k2)
    (en : n = 1 / (1 + q * p) + k2 * p / (k1 + k2 * p)) :
    n - 1 = (k2 / k1 - q) * p / ((1 + q * p) * (1 + k2 * p / k1)) := by
  subst en
  field_simp
  ring

/-- The order from the mistaken rate law exceeds the correct one by q·p/(1 + q·p), the fraction of the unreacted gallium that is bound in the adduct. -/
theorem order_error_eq_bound_fraction (p q k1 k2 ct : ℝ) (hp : 0 < p) (hq : 0 < q) (hk1 : 0 < k1) (hk2 : 0 < k2) (hct : 0 < ct) :
    p * deriv (fun p ↦ log (ct * q * p * (k1 + k2 * p))) p - p * deriv (fun p ↦ log (ct * q * p * (k1 + k2 * p) / (1 + q * p))) p = q * p / (1 + q * p) := by
  have hder1 : HasDerivAt (fun p ↦ log (ct * q * p * (k1 + k2 * p))) _ p :=
    (((hasDerivAt_id' _).const_mul (ct * q)).fun_mul (((hasDerivAt_id' _).const_mul k2).const_add k1)).log (by positivity)
  have hder2 : HasDerivAt (fun p ↦ log (ct * q * p * (k1 + k2 * p) / (1 + q * p))) _ p :=
    ((((hasDerivAt_id' _).const_mul (ct * q)).fun_mul (((hasDerivAt_id' _).const_mul k2).const_add k1)).fun_div (((hasDerivAt_id' _).const_mul q).const_add 1) (by positivity)).log (by positivity)
  rw [hder1.deriv, hder2.deriv]
  field_simp
  ring

end ReactionOrderInAmmoniaForMethane
